import Mathlib

/-!
# Verlet integration of an anharmonic oscillator and its 4:1 resonance

An oscillator with acceleration −ω²x+f(x), where f(x)=−ax²−bx³ and ω=om, is integrated by Verlet's method with step h=hs. Starting from position X and velocity v, vh is the half-step velocity, xa and xb are the positions after one and two steps, fX=f(X) and fa=f(xa). In the recurrence theorem Aq=a and Bq=b; in the last theorem Aq=h²a and Bq=h²b.

At the 4:1 resonance (four steps per linear oscillation), the cubic normal form w′=i(w+iτ|w|²w+iρw̄³) of one step is taken as given. Here w is the complex amplitude, τ (ta, tau4) the twist and ρ (ro, rho4) the resonant coefficient. Further, rr=|w|, and psi is the phase ψ of w in the rotating frame. The flow approximating this map has d|w|/dk=ρ|w|³sin4ψ, with k counting steps.
-/

open Real

namespace VerletIntegrationOfAnAnharmonicOscillator

/-- Eliminating the velocity from two Verlet steps gives xb + X = 2(1 − h²ω²/2)·xa + h²f(xa) for three successive positions. This is stated for positive X, v, a, b, ω and h. -/
theorem verlet_position_recurrence (X Aq Bq om hs v fX vh xa fa xb : ℝ) (hX : 0 < X) (hAq : 0 < Aq) (hBq : 0 < Bq)
    (hom : 0 < om) (hhs : 0 < hs) (hv : 0 < v) (efX : fX = (-Aq) * X ^ 2 - Bq * X ^ 3)
    (evh : vh = v + hs * ((-om ^ 2) * X + fX) / 2) (exa : xa = X + hs * vh)
    (efa : fa = (-Aq) * xa ^ 2 - Bq * xa ^ 3)
    (exb : xb = xa + hs * (vh + hs * ((-om ^ 2) * xa + fa))) :
    xb + X = 2 * (1 - hs ^ 2 * om ^ 2 / 2) * xa + hs ^ 2 * fa := by
  subst exb efa exa evh efX
  ring

/-- For H = ½|w|⁴(τ + ρ cos 4ψ) with positive |w|, ψ, τ and ρ, −∂H/∂ψ equals 2|w|·ρ|w|³ sin 4ψ, which is the rate of change of |w|² in the flow at the 4:1 resonance. -/
theorem neg_phase_derivative_of_resonant_hamiltonian (rr psi ta ro : ℝ) (hrr : 0 < rr) (hpsi : 0 < psi) (hta : 0 < ta) (hro : 0 < ro) :
    -deriv (fun psi ↦ rr ^ 4 * (ta + ro * cos (4 * psi)) / 2) psi = 2 * rr * ro * rr ^ 3 * sin (4 * psi) := by
  have hder : HasDerivAt (fun psi ↦ rr ^ 4 * (ta + ro * cos (4 * psi)) / 2) _ psi :=
    (((((hasDerivAt_id' _).const_mul 4).cos.const_mul ro).const_add ta).const_mul (rr ^ 4)).div_const 2
  rw [hder.deriv]
  ring

/-- With the 4:1 values ρ = (Bq + Aq²)/2 and τ = (3Bq − Aq²)/2, for positive Aq and Bq, the squares of the resonant coefficient and the twist differ by ρ² − τ² = 2Bq(Aq² − Bq). -/
theorem resonant_coefficient_sq_sub_twist_sq (Aq Bq rho4 tau4 : ℝ) (hAq : 0 < Aq) (hBq : 0 < Bq) (erho4 : rho4 = (Bq + Aq ^ 2) / 2)
    (etau4 : tau4 = (3 * Bq - Aq ^ 2) / 2) :
    rho4 ^ 2 - tau4 ^ 2 = 2 * Bq * (Aq ^ 2 - Bq) := by
  subst etau4 erho4
  ring

end VerletIntegrationOfAnAnharmonicOscillator
